import Mathlib

/-!
# Entropy of an O₂ gas and heat capacity of its spins in the solid

Two models of O₂ are considered at temperature t > 0, with k the Boltzmann constant, h the Planck constant and R the gas constant.

The gas is ideal, at fixed pressure p. Its molecules have mass m, spinless nuclei, a frozen vibration and three degenerate spin states, and rotate as classical rotors with symmetry number 2 and rotational temperature θᵣ. The chemical potential is μ = −k·t·ln Y with Y = cc·t^(7/2), where t^(7/2) is written (√t)^7 and cc = 3(2πmk/h²)^(3/2)·k/(2pθᵣ).

In the solid, each molecule independently has a singlet ground spin level and a doublet at energy k·th above it, so th > 0 is the splitting expressed as a temperature. The spin entropy and spin heat capacity are molar and divided by R.
-/

open Real

namespace EntropyOfAnOGasAnd

/-- At fixed pressure, the derivative of −μ/k = t·ln Y with respect to temperature is ln Y + 7/2. This is the molar entropy of the ideal gas divided by R. -/
theorem gas_entropy_from_chemical_potential (t cc : ℝ) (ht : 0 < t) (hcc : 0 < cc) :
    deriv (fun t ↦ t * log (cc * (√t) ^ 7)) t = log (cc * (√t) ^ 7) + 7 / 2 := by
  have hder : HasDerivAt (fun t ↦ t * log (cc * (√t) ^ 7)) _ t :=
    (hasDerivAt_id' _).fun_mul (((((hasDerivAt_id' _).sqrt (by positivity)).fun_pow 7).const_mul cc).log (by positivity))
  rw [hder.deriv]
  grind

/-- Temperature times the temperature derivative of the singlet–doublet spin entropy, in units of R, equals 2x²e^(−x)/(1 + 2e^(−x))² with x = th/t. This is the spin heat capacity in units of R. -/
theorem singlet_doublet_heat_capacity_from_entropy (t th : ℝ) (ht : 0 < t) (hth : 0 < th) :
    t * deriv (fun t ↦ log (1 + 2 * exp ((-th) / t)) + 2 * (th / t) * exp ((-th) / t) / (1 + 2 * exp ((-th) / t))) t = 2 * (th / t) ^ 2 * exp ((-th) / t) / (1 + 2 * exp ((-th) / t)) ^ 2 := by
  have hder : HasDerivAt (fun t ↦ log (1 + 2 * exp ((-th) / t)) + 2 * (th / t) * exp ((-th) / t) / (1 + 2 * exp ((-th) / t))) _ t :=
    (((((hasDerivAt_const _ (-th)).fun_div (hasDerivAt_id' _) (by positivity)).exp.const_mul 2).const_add 1).log (by positivity)).fun_add (((((hasDerivAt_const _ th).fun_div (hasDerivAt_id' _) (by positivity)).const_mul 2).fun_mul ((hasDerivAt_const _ (-th)).fun_div (hasDerivAt_id' _) (by positivity)).exp).fun_div ((((hasDerivAt_const _ (-th)).fun_div (hasDerivAt_id' _) (by positivity)).exp.const_mul 2).const_add 1) (by positivity))
  rw [hder.deriv]
  field_simp
  ring

end EntropyOfAnOGasAnd
